import Mathlib

/-!
# Pore etching in n-type silicon: surface area and pore depth

Pores are etched into an n-type silicon anode in hydrofluoric acid, one at each site of a square lattice of pitch aa. All pores are alike, with a flat tip. For the surface area, a pore has straight walls, depth Ls and a square cross-section of side ds.

Only the tips dissolve, and they run at the critical current density separating pore formation from electropolishing. By Faraday's law, the tip speed is proportional to this density. For the growth in time, the acid is assumed to weaken with depth z, so that the critical current density is proportional to 1 − z/ll, where ll is the depth at which it would extrapolate to zero. The tip speed is then vv·(1 − z/ll), where vv is the initial speed, at z = 0. The elapsed etch time is ts. All six quantities are positive.
-/

open Real

namespace PoreEtchingInNTypeSilicon

/-- The top face aa² − ds², the pore bottom ds² and the side walls 4·ds·Ls of one lattice cell, added and divided by the cell area aa², give 1 + 4·ds·Ls/aa². -/
theorem surface_per_wafer_area_eq_one_add_side_wall_ratio (aa ds Ls : ℝ) (haa : 0 < aa) (hds : 0 < ds) (hLs : 0 < Ls) :
    (aa ^ 2 - ds ^ 2 + ds ^ 2 + 4 * ds * Ls) / aa ^ 2 = 1 + 4 * ds * Ls / aa ^ 2 := by
  field_simp
  ring

/-- The depth z = ll·(1 − exp(−vv·ts/ll)) satisfies the equation for the tip speed in weakening acid: its derivative with respect to the time ts equals vv·(1 − z/ll). -/
theorem exponential_depth_satisfies_tip_speed_equation (ts ll vv : ℝ) (hts : 0 < ts) (hll : 0 < ll) (hvv : 0 < vv) :
    deriv (fun ts ↦ ll * (1 - exp ((-vv) * ts / ll))) ts = vv * (1 - ll * (1 - exp ((-vv) * ts / ll)) / ll) := by
  have hder : HasDerivAt (fun ts ↦ ll * (1 - exp ((-vv) * ts / ll))) _ ts :=
    ((((hasDerivAt_id' _).const_mul (-vv)).div_const ll).exp.const_sub 1).const_mul ll
  rw [hder.deriv]
  field_simp
  ring

end PoreEtchingInNTypeSilicon
